import Mathlib

/-!
# Phase steps of a thermo-optic phase shifter with a linear voltage source

A thermo-optic phase shifter is heated by a resistor of constant resistance. Its steady-state phase shift, counted from the unheated state, is proportional to the heating power and therefore to the square of the voltage. An N-bit linear source drives the heater: its codes run from 0 to m = 2^N − 1, and code k delivers the voltage k·V/m. Here V is the voltage at the top code m, and p is the phase shift at that voltage, so that code k gives the phase shift p·(k·V/m)²/V². A phase step is the difference in phase shift between two neighbouring codes, and k is the lower of the two.
-/

open Real

namespace PhaseStepsOfAThermoOptic

/-- The phase shift at code k + 1 exceeds that at code k by p·(2k + 1)/m². -/
theorem phase_step_between_neighbouring_codes (p V k m : ℝ) (hp : 0 < p) (hV : 0 < V) (hm : 0 < m) :
    p * ((k + 1) * V / m) ^ 2 / V ^ 2 - p * (k * V / m) ^ 2 / V ^ 2 = p * (2 * k + 1) / m ^ 2 := by
  field_simp
  ring

/-- The phase step between the two highest codes, as a fraction of the full phase range, is (2m − 1)/m². This equals 2 divided by the number of codes m + 1, times the factor 1 + (m − 1)/(2m²). -/
theorem top_phase_step_in_terms_of_number_of_codes (m : ℝ) (hm : 0 < m) :
    (2 * m - 1) / m ^ 2 = 2 / (m + 1) * (1 + (m - 1) / (2 * m ^ 2)) := by
  field_simp
  ring

end PhaseStepsOfAThermoOptic
